import Mathlib

/-!
# Polishing rate of a tungsten film: sensitivities, lower design setting and two-point fit

A tungsten film is polished at a given pressure and sliding speed, whose product is x. The removal rate is modelled as rm·x/(hh + x), where rm is the limiting rate at large x and hh is the value of x at which the rate is rm/2. The fraction x/(hh + x) is sx.

Runs are planned on the range from 0 to xx. The locally D-optimal design for rm and hh uses the upper end xx and the lower setting xlow = hh·xx/(2·hh + xx).

In the fit, r1 and r2 are the mean measured rates at the settings z1 and z2. With ds = r1·z2 − r2·z1, the law passes through both means for hh = z1·z2·(r2 − r1)/ds and rm = r1·r2·(z2 − z1)/ds.
-/

open Real

namespace PolishingRateOfATungstenFilm

/-- The derivative of the removal rate with respect to the limiting rate rm, at fixed x and hh, is sx. -/
theorem deriv_rate_wrt_limiting_rate (x hh rm sx : ℝ) (hx : 0 < x) (hhh : 0 < hh) (hrm : 0 < rm) (esx : sx = x / (hh + x)) :
    deriv (fun rm ↦ rm * x / (hh + x)) rm = sx := by
  subst esx
  have hder : HasDerivAt (fun rm ↦ rm * x / (hh + x)) _ rm :=
    ((hasDerivAt_id' _).mul_const x).div_const (hh + x)
  rw [hder.deriv]
  ring

/-- The derivative of the removal rate with respect to hh, at fixed x and rm, is −(rm/hh)·sx·(1 − sx). -/
theorem deriv_rate_wrt_half_rate_constant (x hh rm sx : ℝ) (hx : 0 < x) (hhh : 0 < hh) (hrm : 0 < rm) (esx : sx = x / (hh + x)) :
    deriv (fun hh ↦ rm * x / (hh + x)) hh = (-(rm / hh)) * sx * (1 - sx) := by
  subst esx
  have hder : HasDerivAt (fun hh ↦ rm * x / (hh + x)) _ hh :=
    (hasDerivAt_const _ (rm * x)).fun_div ((hasDerivAt_id' _).add_const x) (by positivity)
  rw [hder.deriv]
  field_simp
  ring

/-- In the model, the removal rate at the lower setting xlow is half the removal rate at the upper end xx. -/
theorem rate_at_lower_setting_is_half_rate_at_upper_end (hh xx xlow : ℝ) (hhh : 0 < hh) (hxx : 0 < xx) (exlow : xlow = hh * xx / (2 * hh + xx)) :
    xlow / (hh + xlow) * (hh + xx) / xx = 1 / 2 := by
  subst exlow
  field_simp
  ring

/-- The derivative of the fitted hh with respect to the mean rate r1, at fixed r2 and fixed settings, is −z1·z2·(z2 − z1)·r2/ds². -/
theorem deriv_fitted_half_rate_constant_wrt_first_mean (r1 r2 z1 z2 ds : ℝ) (hr1 : 0 < r1) (hr2 : 0 < r2) (hz1 : 0 < z1) (hz2 : 0 < z2)
    (hne : r1 * z2 - r2 * z1 ≠ 0) (hne1 : ds ^ 2 ≠ 0) (eds : ds = r1 * z2 - r2 * z1) :
    deriv (fun r1 ↦ z1 * z2 * (r2 - r1) / (r1 * z2 - r2 * z1)) r1 = (-z1) * z2 * (z2 - z1) * r2 / ds ^ 2 := by
  subst eds
  have hder : HasDerivAt (fun r1 ↦ z1 * z2 * (r2 - r1) / (r1 * z2 - r2 * z1)) _ r1 :=
    (((hasDerivAt_id' _).const_sub r2).const_mul (z1 * z2)).fun_div (((hasDerivAt_id' _).mul_const z2).sub_const (r2 * z1)) hne
  rw [hder.deriv]
  ring

/-- The derivative of the fitted hh with respect to the mean rate r2, at fixed r1 and fixed settings, is z1·z2·(z2 − z1)·r1/ds². -/
theorem deriv_fitted_half_rate_constant_wrt_second_mean (r1 r2 z1 z2 ds : ℝ) (hr1 : 0 < r1) (hr2 : 0 < r2) (hz1 : 0 < z1) (hz2 : 0 < z2)
    (hne : r1 * z2 - r2 * z1 ≠ 0) (hne1 : ds ^ 2 ≠ 0) (eds : ds = r1 * z2 - r2 * z1) :
    deriv (fun r2 ↦ z1 * z2 * (r2 - r1) / (r1 * z2 - r2 * z1)) r2 = z1 * z2 * (z2 - z1) * r1 / ds ^ 2 := by
  subst eds
  have hder : HasDerivAt (fun r2 ↦ z1 * z2 * (r2 - r1) / (r1 * z2 - r2 * z1)) _ r2 :=
    (((hasDerivAt_id' _).sub_const r1).const_mul (z1 * z2)).fun_div (((hasDerivAt_id' _).mul_const z1).const_sub (r1 * z2)) hne
  rw [hder.deriv]
  ring

/-- The derivative of the fitted limiting rate rm with respect to the mean rate r1, at fixed r2 and fixed settings, is −(z2 − z1)·z1·r2²/ds². -/
theorem deriv_fitted_limiting_rate_wrt_first_mean (r1 r2 z1 z2 ds : ℝ) (hr1 : 0 < r1) (hr2 : 0 < r2) (hz1 : 0 < z1) (hz2 : 0 < z2)
    (hne : r1 * z2 - r2 * z1 ≠ 0) (hne1 : ds ^ 2 ≠ 0) (eds : ds = r1 * z2 - r2 * z1) :
    deriv (fun r1 ↦ r1 * r2 * (z2 - z1) / (r1 * z2 - r2 * z1)) r1 = (-(z2 - z1)) * z1 * r2 ^ 2 / ds ^ 2 := by
  subst eds
  have hder : HasDerivAt (fun r1 ↦ r1 * r2 * (z2 - z1) / (r1 * z2 - r2 * z1)) _ r1 :=
    (((hasDerivAt_id' _).mul_const r2).mul_const (z2 - z1)).fun_div (((hasDerivAt_id' _).mul_const z2).sub_const (r2 * z1)) hne
  rw [hder.deriv]
  ring

/-- The derivative of the fitted limiting rate rm with respect to the mean rate r2, at fixed r1 and fixed settings, is (z2 − z1)·z2·r1²/ds². -/
theorem deriv_fitted_limiting_rate_wrt_second_mean (r1 r2 z1 z2 ds : ℝ) (hr1 : 0 < r1) (hr2 : 0 < r2) (hz1 : 0 < z1) (hz2 : 0 < z2)
    (hne : r1 * z2 - r2 * z1 ≠ 0) (hne1 : ds ^ 2 ≠ 0) (eds : ds = r1 * z2 - r2 * z1) :
    deriv (fun r2 ↦ r1 * r2 * (z2 - z1) / (r1 * z2 - r2 * z1)) r2 = (z2 - z1) * z2 * r1 ^ 2 / ds ^ 2 := by
  subst eds
  have hder : HasDerivAt (fun r2 ↦ r1 * r2 * (z2 - z1) / (r1 * z2 - r2 * z1)) _ r2 :=
    (((hasDerivAt_id' _).const_mul r1).mul_const (z2 - z1)).fun_div (((hasDerivAt_id' _).mul_const z1).const_sub (r1 * z2)) hne
  rw [hder.deriv]
  ring

/-- The derivative of the lower setting hh·xx/(2·hh + xx) with respect to hh, at a fixed upper end xx, is xx²/(2·hh + xx)². -/
theorem deriv_lower_setting_wrt_half_rate_constant (hh xx : ℝ) (hhh : 0 < hh) (hxx : 0 < xx) :
    deriv (fun hh ↦ hh * xx / (2 * hh + xx)) hh = xx ^ 2 / (2 * hh + xx) ^ 2 := by
  have hder : HasDerivAt (fun hh ↦ hh * xx / (2 * hh + xx)) _ hh :=
    ((hasDerivAt_id' _).mul_const xx).fun_div (((hasDerivAt_id' _).const_mul 2).add_const xx) (by positivity)
  rw [hder.deriv]
  ring

end PolishingRateOfATungstenFilm
